import Mathlib

/-!
# Energy release rate of a blade-opened crack between bonded wafers on an elastic foundation

A frictionless blade holds a crack open between two equal bonded wafers, separating them by the total opening hb at a distance L (the crack length) from the tip. Each wafer is a Bernoulli–Euler beam of thickness d, Young's modulus Y and bending stiffness per width D = Y·d³/12. Its semi-infinite bonded part rests on a linear Winkler foundation of stiffness k, and its deflection there decays over the length a = (4D/k)^(1/4).

The theorems start from this model's compliance of one wafer (deflection at the blade divided by force per width), C = ((L + a)³ + a³/2)/(3D). Both wafers and their foundations store the elastic energy per width U = hb²/(4C). G is the energy release rate per newly separated bond area, counted once. Where G appears, it stands for the expression G = 3Y·d³·hb²·(L + a)²/(16·((L + a)³ + a³/2)²).
-/

open Real

namespace EnergyReleaseRateOfABlade

/-- At fixed opening hb, minus the derivative of the stored energy U = hb²/(4C) with respect to the crack length L equals the expression G. -/
theorem energy_release_rate_eq_neg_deriv_stored_energy (L a Y d hb G : ℝ) (hL : 0 < L) (ha : 0 < a) (hY : 0 < Y) (hd : 0 < d) (hhb : 0 < hb)
    (eG : G = 3 * Y * d ^ 3 * hb ^ 2 * (L + a) ^ 2 / (16 * ((L + a) ^ 3 + a ^ 3 / 2) ^ 2)) :
    -deriv (fun L ↦ hb ^ 2 / (4 * (((L + a) ^ 3 + a ^ 3 / 2) / (3 * (Y * d ^ 3 / 12))))) L = G := by
  subst eG
  have hder : HasDerivAt (fun L ↦ hb ^ 2 / (4 * (((L + a) ^ 3 + a ^ 3 / 2) / (3 * (Y * d ^ 3 / 12))))) _ L :=
    (hasDerivAt_const _ (hb ^ 2)).fun_div ((((((hasDerivAt_id' _).add_const a).fun_pow 3).add_const (a ^ 3 / 2)).div_const (3 * (Y * d ^ 3 / 12))).const_mul 4) (by positivity)
  rw [hder.deriv]
  field_simp
  ring

/-- At a = 0, which corresponds to a rigid foundation, the expression for the energy release rate equals 3Y·d³·hb²/(16L⁴), the formula for beams built in at the crack tip. -/
theorem energy_release_rate_at_rigid_foundation (L Y d hb : ℝ) (hL : 0 < L) (hY : 0 < Y) (hd : 0 < d) (hhb : 0 < hb)
    (hne : 16 * ((L + 0) ^ 3 + 0 ^ 3 / 2) ^ 2 ≠ 0) :
    3 * Y * d ^ 3 * hb ^ 2 * (L + 0) ^ 2 / (16 * ((L + 0) ^ 3 + 0 ^ 3 / 2) ^ 2) = 3 * Y * d ^ 3 * hb ^ 2 / (16 * L ^ 4) := by
  field_simp
  ring

/-- At L = 0, with the blade at the crack tip, the expression for the energy release rate equals Y·d³·hb²/(12a⁴). -/
theorem energy_release_rate_at_zero_crack_length (a Y d hb : ℝ) (ha : 0 < a) (hY : 0 < Y) (hd : 0 < d) (hhb : 0 < hb)
    (hne : 16 * ((0 + a) ^ 3 + a ^ 3 / 2) ^ 2 ≠ 0) :
    3 * Y * d ^ 3 * hb ^ 2 * (0 + a) ^ 2 / (16 * ((0 + a) ^ 3 + a ^ 3 / 2) ^ 2) = Y * d ^ 3 * hb ^ 2 / (12 * a ^ 4) := by
  field_simp
  ring

/-- At fixed opening hb, the logarithmic derivative (∂G/∂L)/G of the energy release rate with respect to the crack length equals (a³ − 4(L + a)³)/((L + a)·((L + a)³ + a³/2)). -/
theorem log_deriv_energy_release_rate_wrt_crack_length (L a Y d hb G : ℝ) (hL : 0 < L) (ha : 0 < a) (hY : 0 < Y) (hd : 0 < d) (hhb : 0 < hb)
    (eG : G = 3 * Y * d ^ 3 * hb ^ 2 * (L + a) ^ 2 / (16 * ((L + a) ^ 3 + a ^ 3 / 2) ^ 2)) :
    deriv (fun L ↦ 3 * Y * d ^ 3 * hb ^ 2 * (L + a) ^ 2 / (16 * ((L + a) ^ 3 + a ^ 3 / 2) ^ 2)) L / G = (a ^ 3 - 4 * (L + a) ^ 3) / ((L + a) * ((L + a) ^ 3 + a ^ 3 / 2)) := by
  subst eG
  have hder : HasDerivAt (fun L ↦ 3 * Y * d ^ 3 * hb ^ 2 * (L + a) ^ 2 / (16 * ((L + a) ^ 3 + a ^ 3 / 2) ^ 2)) _ L :=
    ((((hasDerivAt_id' _).add_const a).fun_pow 2).const_mul (3 * Y * d ^ 3 * hb ^ 2)).fun_div ((((((hasDerivAt_id' _).add_const a).fun_pow 3).add_const (a ^ 3 / 2)).fun_pow 2).const_mul 16) (by positivity)
  rw [hder.deriv]
  field_simp
  ring

end EnergyReleaseRateOfABlade
